import Mathlib

/-!
# Algebraic steps in the Heitler–London exchange splitting of two hydrogenic donors

Two hydrogenic donors A and B, a distance x apart, share two electrons. Lengths are in effective Bohr radii, energies in effective Hartrees. Heitler–London theory uses the 1s orbitals ψA and ψB, whose squared overlap is w. Cc is the expectation value of W = 1/x + 1/r₁₂ − 1/r_B1 − 1/r_A2 in ψA(1)ψB(2), and Xx is its matrix element with the electron-interchanged product. The singlet (+) and triplet (−) energies are −1+(Cc±Xx)/(1±w).

The electron-repulsion part of Xx contains the integral ∫₀^∞ (pp−e^(−t)·p)²·[1/t−1/(t+2x)] dt. Here t = x·(xi−1), and xi = (r_A+r_B)/x is the spheroidal coordinate formed from an electron's distances to the donors. The polynomial p = (3·xi²−1)/2 + 3·xi/x + 3/x² takes the value pp = 3·sp/x² at t = 0 and pm = 3·sm/x² at t = −2x, where sp = 1+x+x²/3 and sm = 1−x+x²/3.
-/

open Real

namespace AlgebraicStepsInTheHeitlerLondon

/-- For a squared overlap w > 0 with w ≠ 1, the Heitler–London triplet energy minus the singlet energy, (Cc − Xx)/(1 − w) − (Cc + Xx)/(1 + w), equals 2(w·Cc − Xx)/(1 − w²). -/
theorem triplet_minus_singlet_energy_as_single_fraction (w Cc Xx : ℝ) (hw : 0 < w) (hne : 1 - w ≠ 0) (hne1 : 1 - w ^ 2 ≠ 0) :
    (Cc - Xx) / (1 - w) - (Cc + Xx) / (1 + w) = 2 * (w * Cc - Xx) / (1 - w ^ 2) := by
  field_simp
  ring

/-- For x > 0 and t > 0, the factor p/t − p/(t + 2x) in the exchange integrand equals the pole terms pp/t − pm/(t + 2x) plus 3/x. -/
theorem exchange_integrand_linear_term_partial_fractions (x t xi p sm pm sp pp : ℝ) (hx : 0 < x) (ht : 0 < t) (exi : xi = 1 + t / x)
    (ep : p = (3 * xi ^ 2 - 1) / 2 + 3 * xi / x + 3 / x ^ 2) (esm : sm = 1 - x + x ^ 2 / 3)
    (epm : pm = 3 * sm / x ^ 2) (esp : sp = 1 + x + x ^ 2 / 3) (epp : pp = 3 * sp / x ^ 2) :
    p / t - p / (t + 2 * x) = pp / t - pm / (t + 2 * x) + 3 / x := by
  subst epp esp epm esm ep exi
  field_simp
  ring

/-- For x > 0 and t > 0, the factor p²/t − p²/(t + 2x) in the exchange integrand equals the pole terms pp²/t − pm²/(t + 2x) plus (3p + 9·xi/x + 3 + 27/x²)/x, a polynomial in t. -/
theorem exchange_integrand_quadratic_term_partial_fractions (x t xi p sm pm sp pp : ℝ) (hx : 0 < x) (ht : 0 < t) (exi : xi = 1 + t / x)
    (ep : p = (3 * xi ^ 2 - 1) / 2 + 3 * xi / x + 3 / x ^ 2) (esm : sm = 1 - x + x ^ 2 / 3)
    (epm : pm = 3 * sm / x ^ 2) (esp : sp = 1 + x + x ^ 2 / 3) (epp : pp = 3 * sp / x ^ 2) :
    p ^ 2 / t - p ^ 2 / (t + 2 * x) = pp ^ 2 / t - pm ^ 2 / (t + 2 * x) + (3 * p + 9 * xi / x + 3 + 27 / x ^ 2) / x := by
  subst epp esp epm esm ep exi
  field_simp
  ring

end AlgebraicStepsInTheHeitlerLondon
